import Mathlib

/-!
# Deprotection noise from finite catalytic chains in a chemically amplified resist

In a chemically amplified resist, a Poisson number of acids (mean AA) act independently, each deprotecting at constant rate k until lost at constant rate kₗ. In a completed bake, one acid's deprotection count n (its chain length) is geometric, with mean cc = k/kₗ and generating function g = ⟨sⁿ⟩. G1 is the s-derivative of exp(AA·(g−1)) at s = 1. The lifetime factor ⟨T²⟩/⟨T⟩² of an acid's active time T enters the relative variance of total deprotections; Fx is its value for a finite bake, where x is kₗ times the bake time.

In an alternative loss model, acids evaporate: born at uniformly distributed height z in a film of thickness LL, they diffuse with coefficient DD, reflect at z = 0 and escape at z = LL with transfer velocity hh. The Biot number is bb = hh·LL/DD.
-/

open Real

namespace DeprotectionNoiseFromFiniteCatalyticChains

/-- With p = cc/(1 + cc), the probability that an acid's next event is a deprotection, the form (1 − p)/(1 − s·p) of the chain-length generating function equals g = 1/(1 + cc·(1 − s)), for s > 0 and nonzero denominators. -/
theorem chain_generating_function_in_terms_of_mean_length (s cc g : ℝ) (hs : 0 < s) (hcc : 0 < cc) (hne : 1 + cc * (1 - s) ≠ 0)
    (hne1 : 1 - s * cc / (1 + cc) ≠ 0) (eg : g = 1 / (1 + cc * (1 - s))) :
    (1 - cc / (1 + cc)) / (1 - s * cc / (1 + cc)) = g := by
  subst eg
  grind

/-- The derivative of the chain-length generating function 1/(1 + cc·(1 − s)) with respect to s is cc/(1 + cc·(1 − s))², for s > 0 and a nonzero denominator. -/
theorem deriv_chain_generating_function (s cc : ℝ) (hs : 0 < s) (hcc : 0 < cc) (hne : 1 + cc * (1 - s) ≠ 0)
    (hne1 : (1 + cc * (1 - s)) ^ 2 ≠ 0) :
    deriv (fun s ↦ 1 / (1 + cc * (1 - s))) s = cc / (1 + cc * (1 - s)) ^ 2 := by
  have hder : HasDerivAt (fun s ↦ 1 / (1 + cc * (1 - s))) _ s :=
    (hasDerivAt_const _ 1).fun_div ((((hasDerivAt_id' _).const_sub 1).const_mul cc).const_add 1) hne
  rw [hder.deriv]
  ring

/-- The derivative G1 of exp(AA·(1/(1 + cc·(1 − s)) − 1)) with respect to s at s = 1 equals AA·cc, the mean number of acids times the mean chain length. -/
theorem deriv_at_one_eq_mean_acids_mul_mean_chain_length (cc AA G1 : ℝ) (hcc : 0 < cc) (hAA : 0 < AA) (hne : 1 + cc * (1 - 1) ≠ 0)
    (eG1 : G1 = deriv (fun s ↦ exp (AA * (1 / (1 + cc * (1 - s)) - 1))) 1) :
    G1 = AA * cc := by
  subst eG1
  have hder : HasDerivAt (fun s ↦ exp (AA * (1 / (1 + cc * (1 - s)) - 1))) _ 1 :=
    ((((hasDerivAt_const _ 1).fun_div ((((hasDerivAt_id' _).const_sub 1).const_mul cc).const_add 1) (by positivity)).sub_const 1).const_mul AA).exp
  rw [hder.deriv]
  norm_num

/-- For a bake stopped at x > 0, with lifetime factor Fx = 2(1 − (1 + x)e⁻ˣ)/(1 − e⁻ˣ)², the difference 2 − Fx from the completed-bake value 2 equals 2e⁻ˣ(x − 1 + e⁻ˣ)/(1 − e⁻ˣ)². -/
theorem two_sub_finite_bake_lifetime_factor (x Fx : ℝ) (hx : 0 < x) (hne : (1 - exp (-x)) ^ 2 ≠ 0)
    (eFx : Fx = 2 * (1 - (1 + x) * exp (-x)) / (1 - exp (-x)) ^ 2) :
    2 - Fx = 2 * exp (-x) * (x - 1 + exp (-x)) / (1 - exp (-x)) ^ 2 := by
  subst eFx
  grind

/-- The expression T₁(z) = LL/hh + (LL² − z²)/(2·DD) for the mean lifetime of an acid born at height z satisfies the evaporation boundary condition −DD·dT₁/dz = hh·T₁ at the free surface z = LL. -/
theorem mean_lifetime_satisfies_surface_boundary_condition (LL DD hh : ℝ) (hLL : 0 < LL) (hDD : 0 < DD) (hhh : 0 < hh) :
    (-DD) * deriv (fun z ↦ LL / hh + (LL ^ 2 - z ^ 2) / (2 * DD)) LL = hh * (LL / hh + (LL ^ 2 - LL ^ 2) / (2 * DD)) := by
  have hder : HasDerivAt (fun z ↦ LL / hh + (LL ^ 2 - z ^ 2) / (2 * DD)) _ LL :=
    ((((hasDerivAt_id' _).fun_pow 2).const_sub (LL ^ 2)).div_const (2 * DD)).const_add (LL / hh)
  rw [hder.deriv]
  field_simp
  ring

/-- The correction Δ = 2·bb²/(5(3 + bb)²) in the evaporation model's lifetime factor 2 + Δ has derivative 12·bb/(5(3 + bb)³) with respect to the Biot number, for bb > 0. -/
theorem deriv_evaporation_correction_wrt_biot_number (bb : ℝ) (hbb : 0 < bb) :
    deriv (fun bb ↦ 2 * bb ^ 2 / (5 * (3 + bb) ^ 2)) bb = 12 * bb / (5 * (3 + bb) ^ 3) := by
  have hder : HasDerivAt (fun bb ↦ 2 * bb ^ 2 / (5 * (3 + bb) ^ 2)) _ bb :=
    (((hasDerivAt_id' _).fun_pow 2).const_mul 2).fun_div ((((hasDerivAt_id' _).const_add 3).fun_pow 2).const_mul 5) (by positivity)
  rw [hder.deriv]
  field_simp
  ring

end DeprotectionNoiseFromFiniteCatalyticChains
